import Mathlib

/-!
# Heat fluxes in a friction-heated slurry film between wafer and pad

A slurry film of thickness hs lies between a wafer at rest (ys = 0) and a pad (ys = hs) sliding at speed Vs. The flow is steady Couette flow, with velocity Vs·ys/hs and mean speed Vs/2. Cs is the slurry's heat capacity per unit volume (density times specific heat), and ks is its thermal conductivity. Friction releases heat qs per unit area and time, here entirely at the wafer surface. Wafer and pad are assumed to take up no heat, and conduction along the flow is neglected.

With xs the position along the flow and Gs a constant temperature gradient in that direction, the film's energy equation is solved, up to a constant, by

T = Gs·xs − qs·ys/ks + Cs·Vs·Gs·ys³/(6·ks·hs).

The conductive heat flux toward the pad is −ks·∂T/∂ys. All parameters and xs are taken positive.
-/

open Real

namespace HeatFluxesInAFrictionHeated

/-- For the temperature field T, the heat flux −ks·∂T/∂ys entering the film at the wafer surface ys = 0 equals the friction heat flux qs. -/
theorem heat_flux_at_wafer_eq_friction_heat (xs Vs hs Cs ks qs Gs : ℝ) (hxs : 0 < xs) (hVs : 0 < Vs) (hhs : 0 < hs) (hCs : 0 < Cs)
    (hks : 0 < ks) (hqs : 0 < qs) (hGs : 0 < Gs) :
    (-ks) * deriv (fun ys ↦ Gs * xs - qs * ys / ks + Cs * Vs * Gs * ys ^ 3 / (6 * ks * hs)) 0 = qs := by
  have hder : HasDerivAt (fun ys ↦ Gs * xs - qs * ys / ks + Cs * Vs * Gs * ys ^ 3 / (6 * ks * hs)) _ 0 :=
    ((((hasDerivAt_id' _).const_mul qs).div_const ks).const_sub (Gs * xs)).fun_add ((((hasDerivAt_id' _).fun_pow 3).const_mul (Cs * Vs * Gs)).div_const (6 * ks * hs))
  rw [hder.deriv]
  field_simp
  ring

/-- For the temperature field T, the heat flux −ks·∂T/∂ys into the pad at ys = hs equals qs − Cs·Vs·hs·Gs/2. -/
theorem heat_flux_into_pad (xs Vs hs Cs ks qs Gs : ℝ) (hxs : 0 < xs) (hVs : 0 < Vs) (hhs : 0 < hs) (hCs : 0 < Cs)
    (hks : 0 < ks) (hqs : 0 < qs) (hGs : 0 < Gs) :
    (-ks) * deriv (fun ys ↦ Gs * xs - qs * ys / ks + Cs * Vs * Gs * ys ^ 3 / (6 * ks * hs)) hs = qs - Cs * Vs * hs * Gs / 2 := by
  have hder : HasDerivAt (fun ys ↦ Gs * xs - qs * ys / ks + Cs * Vs * Gs * ys ^ 3 / (6 * ks * hs)) _ hs :=
    ((((hasDerivAt_id' _).const_mul qs).div_const ks).const_sub (Gs * xs)).fun_add ((((hasDerivAt_id' _).fun_pow 3).const_mul (Cs * Vs * Gs)).div_const (6 * ks * hs))
  rw [hder.deriv]
  field_simp
  ring

/-- With the gradient Gs = qs/(Cs·Vs·hs), which comes from wrongly taking the film's mean speed to be Vs, the flux into the pad, qs − Cs·Vs·hs·Gs/2, equals qs/2. -/
theorem plug_flow_gradient_sends_half_of_heat_into_pad (Vs hs Cs qs : ℝ) (hVs : 0 < Vs) (hhs : 0 < hs) (hCs : 0 < Cs) (hqs : 0 < qs) :
    qs - Cs * Vs * hs * (qs / (Cs * Vs * hs)) / 2 = qs / 2 := by
  field_simp
  ring

/-- With the gradient Gs = 2·qs/(Cs·Vs·hs), which comes from the mean speed Vs/2, the heat carried off by the flow per unit area and time, Cs·Vs·hs·Gs/2, equals the friction heat flux qs. -/
theorem couette_gradient_carries_off_all_friction_heat (Vs hs Cs qs : ℝ) (hVs : 0 < Vs) (hhs : 0 < hs) (hCs : 0 < Cs) (hqs : 0 < qs) :
    Cs * Vs * hs * (2 * qs / (Cs * Vs * hs)) / 2 = qs := by
  field_simp

end HeatFluxesInAFrictionHeated
